import Mathlib

/-!
# Stress and misfit of a coherent SiGe layer

A SiGe layer grows coherently on a thick, relaxed SiGe buffer. The layer is an isotropic, linearly elastic solid with shear modulus Gs, Poisson ratio ns and first Lamé parameter lam = 2·Gs·ns/(1 − 2·ns). Its elastic constants are C₁₁ = lam + 2·Gs and C₁₂ = lam.

ep is the elastic strain of the layer, equal in both in-plane directions and positive here, which means tension. ez = −2·ns·ep/(1 − ns) is its strain along the film normal.

xs is the Ge fraction of the layer and ys that of the buffer. The free lattice parameter is taken as proportional to 1 + ks·x at Ge fraction x, with a positive coefficient ks. The misfit is the free lattice parameter of the layer minus that of the buffer, divided by that of the buffer.
-/

open Real

namespace StressAndMisfitOfACoherent

/-- With the vertical strain ez, the stress along the film normal is zero. -/
theorem vertical_stress_eq_zero (Gs ep ns ez lam : ℝ) (hGs : 0 < Gs) (hep : 0 < ep) (hns : 0 < ns) (hne : 1 - ns ≠ 0)
    (hne1 : 1 - 2 * ns ≠ 0) (eez : ez = (-2) * ns * ep / (1 - ns))
    (elam : lam = 2 * Gs * ns / (1 - 2 * ns)) :
    lam * (2 * ep + ez) + 2 * Gs * ez = 0 := by
  subst elam eez
  field_simp
  ring

/-- With the vertical strain ez, the in-plane stress equals the in-plane strain ep times 2·Gs·(1 + ns)/(1 − ns). -/
theorem in_plane_stress_from_in_plane_strain (Gs ep ns ez lam : ℝ) (hGs : 0 < Gs) (hep : 0 < ep) (hns : 0 < ns) (hne : 1 - ns ≠ 0)
    (hne1 : 1 - 2 * ns ≠ 0) (eez : ez = (-2) * ns * ep / (1 - ns))
    (elam : lam = 2 * Gs * ns / (1 - 2 * ns)) :
    lam * (2 * ep + ez) + 2 * Gs * ep = 2 * Gs * (1 + ns) / (1 - ns) * ep := by
  subst elam eez
  field_simp
  ring

/-- The misfit of the layer equals ks times the difference in Ge fraction between layer and buffer, divided by 1 + ks·ys. -/
theorem misfit_from_germanium_fractions (ks xs ys : ℝ) (hks : 0 < ks) (hxs : 0 < xs) (hys : 0 < ys) :
    (1 + ks * xs) / (1 + ks * ys) - 1 = ks * (xs - ys) / (1 + ks * ys) := by
  field_simp
  ring

/-- The ratio C₁₂/(C₁₁ + C₁₂) of the isotropic solid equals its Poisson ratio ns. -/
theorem poisson_ratio_from_elastic_constants (Gs ns lam : ℝ) (hGs : 0 < Gs) (hns : 0 < ns) (hne : 1 - 2 * ns ≠ 0)
    (hne1 : lam + 2 * Gs + lam ≠ 0) (elam : lam = 2 * Gs * ns / (1 - 2 * ns)) :
    lam / (lam + 2 * Gs + lam) = ns := by
  subst elam
  field_simp
  ring

end StressAndMisfitOfACoherent
